import Mathlib

/-!
# Sublimation equilibria: second-law enthalpy and vapour entropy

A crystal of zero molar volume is in equilibrium with its monatomic ideal vapour at temperature T. K is the vapour pressure p divided by the standard pressure p°, R the gas constant, and Δ means vapour minus crystal.

Molar heat capacities have the form a + bT − c/T². In the van 't Hoff theorem A = Δa, B = Δb and C1 = Δc, all taken positive, as are the constants HI and I0 of the sigma plot, whose line is HI/T + I0.

In the entropy theorem A is instead g(2πmk/h²)^(3/2)·k/p°, with atomic mass m, electronic degeneracy g, Boltzmann constant k and Planck constant h.

q1 and q2 are the third-law sublimation enthalpies at the reference temperature T₀, from readings at T and Tr respectively. Each is the reading's temperature times Δφ − R ln K, where φ(T) = −(G°(T) − H°(T₀))/T.
-/

open Real

namespace SublimationEquilibriaSecondLawEnthalpyAnd

/-- For R ln K = A ln T + B T/2 − C1/(2T²) − HI/T − I0, T² times the temperature derivative is HI + A T + B T²/2 + C1/T. This is the sublimation enthalpy at T. -/
theorem van_t_hoff_enthalpy_from_sigma_plot_form (T A B C1 HI I0 : ℝ) (hT : 0 < T) (hA : 0 < A) (hB : 0 < B) (hC1 : 0 < C1) (hHI : 0 < HI)
    (hI0 : 0 < I0) :
    T ^ 2 * deriv (fun T ↦ A * log T + B * T / 2 - C1 / (2 * T ^ 2) - HI / T - I0) T = HI + A * T + B * T ^ 2 / 2 + C1 / T := by
  have hder : HasDerivAt (fun T ↦ A * log T + B * T / 2 - C1 / (2 * T ^ 2) - HI / T - I0) _ T :=
    ((((((hasDerivAt_id' _).log (by positivity)).const_mul A).fun_add (((hasDerivAt_id' _).const_mul B).div_const 2)).fun_sub ((hasDerivAt_const _ C1).fun_div (((hasDerivAt_id' _).fun_pow 2).const_mul 2) (by positivity))).fun_sub ((hasDerivAt_const _ HI).fun_div (hasDerivAt_id' _) (by positivity))).sub_const I0
  rw [hder.deriv]
  field_simp
  ring

/-- The temperature derivative of T ln(A T^(5/2)), which is minus the standard Gibbs energy of the vapour divided by R, equals ln(A T^(5/2)) + 5/2. This is the standard entropy of the vapour divided by R. -/
theorem vapour_entropy_from_gibbs_energy (T A : ℝ) (hT : 0 < T) (hA : 0 < A) :
    deriv (fun T ↦ T * log (A * (√T) ^ 5)) T = log (A * (√T) ^ 5) + 5 / 2 := by
  have hder : HasDerivAt (fun T ↦ T * log (A * (√T) ^ 5)) _ T :=
    (hasDerivAt_id' _).fun_mul (((((hasDerivAt_id' _).sqrt (by positivity)).fun_pow 5).const_mul A).log (by positivity))
  rw [hder.deriv]
  grind

/-- The slope of Δφ − R ln K against 1/T between the readings at T and Tr, which is the second-law enthalpy, equals (Tr q1 − T q2)/(Tr − T). -/
theorem second_law_enthalpy_from_two_third_law_values (T Tr q1 q2 : ℝ) (hT : 0 < T) (hTr : 0 < Tr) (hq1 : 0 < q1) (hq2 : 0 < q2)
    (hne : 1 / T - 1 / Tr ≠ 0) (hne1 : Tr - T ≠ 0) :
    (q1 / T - q2 / Tr) / (1 / T - 1 / Tr) = (Tr * q1 - T * q2) / (Tr - T) := by
  field_simp

end SublimationEquilibriaSecondLawEnthalpyAnd
